import Mathlib

/-!
# Optimum wafer gap in hot-wall batch low-pressure CVD

A load of length L holds L/(g + a) wafers (a continuous count), where a is the wafer thickness and g the clear gap between faces. Each run deposits a film of thickness w and needs a gap-independent overhead time v. The precursor diffuses into the gaps and reacts by first-order kinetics. With the rate constant raised to the limit set by a thickness-uniformity tolerance, at fixed diffusivity and rim concentration, the growth rate is b·g, where b is the rate per unit gap. Film thickness and rate refer to the wafer edge.

The throughput is then Θ = L/[(g + a)(v + w/(b·g))], and the scaled throughput is y = Θ·a·v/L. The dimensionless gap is x = g/a, and q = w/(b·a·v) is the ratio of deposition time to overhead when the gap equals the wafer thickness. All quantities are positive.
-/

open Real

namespace OptimumWaferGapInHotWall

/-- The wafer pitch g + a times the cycle time v + w/(b·g), divided by a·v, equals (1 + x)(1 + q/x), with x = g/a and q = w/(b·a·v). -/
theorem inverse_scaled_throughput_in_dimensionless_groups (a b w v g : ℝ) (ha : 0 < a) (hb : 0 < b) (hw : 0 < w) (hv : 0 < v) (hg : 0 < g) :
    (g + a) * (v + w / (b * g)) / (a * v) = (1 + g / a) * (1 + w / (b * a * v) / (g / a)) := by
  field_simp
  ring

/-- The inverse scaled throughput (1 + x)(1 + q/x) is the sum of the gap-independent term (1 + √q)² and the term (x − √q)²/x. -/
theorem inverse_scaled_throughput_completed_square (x q : ℝ) (hx : 0 < x) (hq : 0 < q) :
    (1 + x) * (1 + q / x) = (1 + √q) ^ 2 + (x - √q) ^ 2 / x := by
  grind

end OptimumWaferGapInHotWall
